import Mathlib

/-!
# Momentum mass and Fermi energy in a Kane band

An isotropic, nonparabolic conduction band obeys the Kane dispersion E(1 + A·E) = ħ²k²/(2m₀), with the energy E counted from the band edge. Here k is the wave number, m₀ the band-edge mass, A the nonparabolicity (an inverse energy) and g = ħ²/m₀. The momentum mass is ħ²k/(dE/dk).

At zero temperature the states are filled up to the Fermi wave number k_F. With mₑ the free-electron mass, X = ħ²k_F²/mₑ is an energy. The squared momentum mass at the Fermi surface, in units of mₑ², is the straight line u + v·X, with intercept u = (m₀/mₑ)² and slope v = 2A·m₀/mₑ. EX is the Fermi energy, written as X/(√(u + v·X) + √u).
-/

open Real

namespace MomentumMassAndFermiEnergyIn

/-- For the positive-energy branch of the Kane dispersion, the momentum mass at wave number k, divided by the band-edge mass, is √(1 + 2A·g·k²), given that dE/dk is not zero. -/
theorem kane_momentum_mass_over_band_edge_mass (k g A : ℝ) (hk : 0 < k) (hg : 0 < g) (hA : 0 < A)
    (hne : deriv (fun k ↦ (√(1 + 2 * A * g * k ^ 2) - 1) / (2 * A)) k ≠ 0) :
    g * k / deriv (fun k ↦ (√(1 + 2 * A * g * k ^ 2) - 1) / (2 * A)) k = √(1 + 2 * A * g * k ^ 2) := by
  have hder : HasDerivAt (fun k ↦ (√(1 + 2 * A * g * k ^ 2) - 1) / (2 * A)) _ k :=
    ((((((hasDerivAt_id' _).fun_pow 2).const_mul (2 * A * g)).const_add 1).sqrt (by positivity)).sub_const 1).div_const (2 * A)
  rw [hder.deriv]
  field_simp
  ring

/-- The derivative of the Fermi energy with respect to the intercept u, at fixed v and X, is −EX/(2√u·√(u + v·X)). -/
theorem deriv_fermi_energy_wrt_intercept (u v X EX : ℝ) (hu : 0 < u) (hv : 0 < v) (hX : 0 < X)
    (eEX : EX = X / (√(u + v * X) + √u)) :
    deriv (fun u ↦ X / (√(u + v * X) + √u)) u = (-EX) / (2 * √u * √(u + v * X)) := by
  subst eEX
  have hder : HasDerivAt (fun u ↦ X / (√(u + v * X) + √u)) _ u :=
    (hasDerivAt_const _ X).fun_div ((((hasDerivAt_id' _).add_const (v * X)).sqrt (by positivity)).fun_add ((hasDerivAt_id' _).sqrt (by positivity))) (by positivity)
  rw [hder.deriv]
  field_simp
  ring

/-- The derivative of the Fermi energy with respect to the slope v, at fixed u and X, is −EX²/(2√(u + v·X)). -/
theorem deriv_fermi_energy_wrt_slope (u v X EX : ℝ) (hu : 0 < u) (hv : 0 < v) (hX : 0 < X)
    (eEX : EX = X / (√(u + v * X) + √u)) :
    deriv (fun v ↦ X / (√(u + v * X) + √u)) v = (-EX ^ 2) / (2 * √(u + v * X)) := by
  subst eEX
  have hder : HasDerivAt (fun v ↦ X / (√(u + v * X) + √u)) _ v :=
    (hasDerivAt_const _ X).fun_div (((((hasDerivAt_id' _).mul_const X).const_add u).sqrt (by positivity)).add_const (√u)) (by positivity)
  rw [hder.deriv]
  field_simp
  ring

end MomentumMassAndFermiEnergyIn
